import Mathlib

/-!
# Mott–Schottky intercept of a diode with an interfacial insulator

A metal contact is separated from an n-type semiconductor by a charge-free insulating layer carrying no current. Donors are uniform and fully ionized, and the depletion approximation holds. Charges and capacitances are per area. The Mott–Schottky plot shows 1/C² against bias V, with C the differential capacitance.

sq is the elementary charge, sN the donor density, se and sei the absolute permittivities of semiconductor and layer, st the layer thickness, and sd = se·st/sei its equivalent semiconductor thickness. sU = V_FB − V, where V_FB is the flat-band voltage without interface charge. sW is the depletion width: of the bare diode (no layer, same sU) in the theorem on shrinking width, otherwise of the diode with the layer. sf is a fixed sheet charge at the layer–semiconductor interface, absent unless mentioned. The layer raises the plot's voltage intercept by V_δ = sq·sN·sd²/(2·se).
-/

open Real

namespace MottSchottkyInterceptOfADiode

/-- With the equivalent thickness se·st/sei inserted, the intercept shift V_δ equals sq·sN·se·st²/(2·sei²). -/
theorem intercept_shift_in_terms_of_layer_thickness (sq sN se sei st : ℝ) (hsq : 0 < sq) (hsN : 0 < sN) (hse : 0 < se) (hsei : 0 < sei)
    (hst : 0 < st) :
    sq * sN * (se * st / sei) ^ 2 / (2 * se) = sq * sN * se * st ^ 2 / (2 * sei ^ 2) := by
  field_simp

/-- The intercept shift V_δ equals sq·se·sN/(2·Cᵢ²), where Cᵢ = sei/st is the capacitance of the layer. -/
theorem intercept_shift_in_terms_of_layer_capacitance (sq sN se sei st : ℝ) (hsq : 0 < sq) (hsN : 0 < sN) (hse : 0 < se) (hsei : 0 < sei)
    (hst : 0 < st) :
    sq * sN * (se * st / sei) ^ 2 / (2 * se) = sq * se * sN / (2 * (sei / st) ^ 2) := by
  field_simp

/-- The expression (W_b + sd)²/se², obtained for 1/C² by wrongly keeping the bare diode's depletion width W_b = √(2·se·sU/(sq·sN)), has the derivative (2/(sq·se·sN))·(1 + sd/W_b) with respect to sU = V_FB − V. -/
theorem naive_series_formula_has_bias_dependent_slope (sq sN se sd sU : ℝ) (hsq : 0 < sq) (hsN : 0 < sN) (hse : 0 < se) (hsd : 0 < sd)
    (hsU : 0 < sU) :
    deriv (fun sU ↦ (√(2 * se * sU / (sq * sN)) + sd) ^ 2 / se ^ 2) sU = 2 / (sq * se * sN) * (1 + sd / √(2 * se * sU / (sq * sN))) := by
  have hder : HasDerivAt (fun sU ↦ (√(2 * se * sU / (sq * sN)) + sd) ^ 2 / se ^ 2) _ sU :=
    ((((((hasDerivAt_id' _).const_mul (2 * se)).div_const (sq * sN)).sqrt (by positivity)).add_const sd).fun_pow 2).div_const (se ^ 2)
  rw [hder.deriv]
  field_simp
  ring

/-- At a fixed depletion width sW of the bare diode, the depletion width with the layer, √(sW² + sd²) − sd, has the derivative −1 with respect to sd at sd = 0. -/
theorem depletion_width_shrinks_by_equivalent_thickness_to_first_order (sW : ℝ) (hsW : 0 < sW) :
    deriv (fun sd ↦ √(sW ^ 2 + sd ^ 2) - sd) 0 = -1 := by
  have hder : HasDerivAt (fun sd ↦ √(sW ^ 2 + sd ^ 2) - sd) _ 0 :=
    ((((hasDerivAt_id' _).fun_pow 2).const_add (sW ^ 2)).sqrt (by positivity)).fun_sub (hasDerivAt_id' _)
  rw [hder.deriv]
  ring

/-- With a positive interface charge sf, let U = sq·sN·sW²/(2·se) + (sq·sN·sW + sf)·sd/se be the voltage V_FB − V across semiconductor and layer. The square of the reciprocal capacitance 1/C = (dU/dsW)/(sq·sN) equals 2·(U − sf·sd/se + V_δ)/(sq·se·sN). -/
theorem inverse_square_capacitance_with_fixed_interface_charge (sq sN se sW sd sf : ℝ) (hsq : 0 < sq) (hsN : 0 < sN) (hse : 0 < se) (hsW : 0 < sW)
    (hsd : 0 < sd) (hsf : 0 < sf) :
    (deriv (fun sW ↦ sq * sN * sW ^ 2 / (2 * se) + (sq * sN * sW + sf) * sd / se) sW / (sq * sN)) ^ 2 = 2 * (sq * sN * sW ^ 2 / (2 * se) + (sq * sN * sW + sf) * sd / se - sf * sd / se + sq * sN * sd ^ 2 / (2 * se)) / (sq * se * sN) := by
  have hder : HasDerivAt (fun sW ↦ sq * sN * sW ^ 2 / (2 * se) + (sq * sN * sW + sf) * sd / se) _ sW :=
    ((((hasDerivAt_id' _).fun_pow 2).const_mul (sq * sN)).div_const (2 * se)).fun_add (((((hasDerivAt_id' _).const_mul (sq * sN)).add_const sf).mul_const sd).div_const se)
  rw [hder.deriv]
  field_simp
  ring

/-- For the interface charge sf = sq·sN·sd/2, the voltage sf·sd/se by which it lowers the intercept equals the shift V_δ. -/
theorem interface_charge_that_cancels_intercept_shift (sq sN se sd : ℝ) (hsq : 0 < sq) (hsN : 0 < sN) (hse : 0 < se) (hsd : 0 < sd) :
    sq * sN * sd / 2 * sd / se = sq * sN * sd ^ 2 / (2 * se) := by
  ring

end MottSchottkyInterceptOfADiode
